import Mathlib

/-!
# Algebraic steps for the ⁷Li shielding isotope shift between LiH and LiD

A diatomic molecule (⁷LiH, ⁷LiD) has mass-independent potential V₀ξ²(1+a₁ξ+a₂ξ²+…) and nuclear shielding σ(ξ), where ξ = (R−Rₑ)/Rₑ is the relative bond stretch. Both p1 and a1 denote a₁, p2 is a₂, ee = Bₑ/ωₑ (rotational constant over vibrational quantum), nn = v+1/2, and η = energy/V₀. Hypervirial relations link a nonrotating level's moments; to leading order ⟨ξ³⟩ = −p1·ee²·Pn and ⟨ξ⁴⟩ = ee²·Qn.

s1s and s2s are dσ/dξ and d²σ/dξ² at equilibrium; Asy is the coefficient of ee·nn in ⟨σ⟩. The Kratzer model assumes potential V₀z² and σ = σₑ+k1·z+k2·z², with z = 1−Rₑ/R.

massA is the observed atom's mass, massB and massC those of its light and heavy partners; rho2s is the reduced-mass ratio, light over heavy; dd = 1/massA. Finally xx = ωₑ/kT, Zv is the harmonic vibrational partition function, and Nx the harmonic thermal mean of nn.
-/

open Real

namespace AlgebraicStepsForTheLiShielding

/-- The harmonic values η = 4·ee·nn and ⟨ξ²⟩ = 2·ee·nn, together with ⟨ξ⁴⟩ = ee²·Qn and Qn = 6nn² + 3/2, satisfy the hypervirial relation 6η⟨ξ²⟩ + 12ee² = 8⟨ξ⁴⟩. -/
theorem fourth_moment_satisfies_hypervirial_relation (ee nn Qn : ℝ) (hee : 0 < ee) (hnn : 0 < nn) (eQn : Qn = 6 * nn ^ 2 + 3 / 2) :
    6 * (4 * ee * nn) * (2 * ee * nn) + 12 * ee ^ 2 = 8 * ee ^ 2 * Qn := by
  subst eQn
  ring

/-- With Pn = 15nn² + 7/4 and Qn = 6nn² + 3/2, the leading-order values η = 4·ee·nn, ⟨ξ⟩ = −3·p1·ee·nn, ⟨ξ³⟩ = −p1·ee²·Pn and ⟨ξ⁴⟩ = ee²·Qn satisfy the hypervirial relation 4η⟨ξ⟩ = 6⟨ξ³⟩ + 7·p1·⟨ξ⁴⟩. -/
theorem third_moment_satisfies_hypervirial_relation (ee nn p1 Pn Qn : ℝ) (hee : 0 < ee) (hnn : 0 < nn) (ePn : Pn = 15 * nn ^ 2 + 7 / 4)
    (eQn : Qn = 6 * nn ^ 2 + 3 / 2) :
    4 * (4 * ee * nn) * ((-3) * p1 * ee * nn) = 6 * ((-p1) * ee ^ 2 * Pn) + 7 * p1 * ee ^ 2 * Qn := by
  subst eQn ePn
  ring

/-- The second-order expressions η = 4·ee·nn + ee²(p2·Qn − p1²·Pn/2) and ⟨ξ²⟩ = 2·ee·nn + ee²(p1²·Pn − p2·Qn), with the leading-order third and fourth moments, satisfy the hypervirial relation 2η = 4⟨ξ²⟩ + 5·p1·⟨ξ³⟩ + 6·p2·⟨ξ⁴⟩. -/
theorem second_order_energy_and_mean_square_satisfy_hypervirial_relation (ee nn p1 p2 Pn Qn : ℝ) (hee : 0 < ee) (hnn : 0 < nn) (ePn : Pn = 15 * nn ^ 2 + 7 / 4)
    (eQn : Qn = 6 * nn ^ 2 + 3 / 2) :
    2 * (4 * ee * nn + ee ^ 2 * (p2 * Qn - p1 ^ 2 * Pn / 2)) = 4 * (2 * ee * nn + ee ^ 2 * (p1 ^ 2 * Pn - p2 * Qn)) + 5 * p1 * ((-p1) * ee ^ 2 * Pn) + 6 * p2 * ee ^ 2 * Qn := by
  subst eQn ePn
  ring

/-- With the Kratzer-model values a1 = −2, s1s = k1 and s2s = 2(k2 − k1), the first-order vibrational shielding coefficient Asy = s2s − 3·a1·s1s equals 4·k1 + 2·k2. -/
theorem vibrational_shielding_coefficient_in_kratzer_model (k1 k2 a1 s1s s2s Asy : ℝ) (hk1 : 0 < k1) (hk2 : 0 < k2) (ea1 : a1 = -2)
    (es1s : s1s = k1) (es2s : s2s = 2 * (k2 - k1)) (eAsy : Asy = s2s - 3 * a1 * s1s) :
    Asy = 4 * k1 + 2 * k2 := by
  subst eAsy es2s es1s ea1
  ring

/-- One minus the reduced-mass ratio equals the fractional mass change of the substituted atom, (massC − massB)/massC, times the weight massA/(massA + massB). -/
theorem one_sub_reduced_mass_ratio_eq_weighted_mass_change (massA massB massC rho2s : ℝ) (hmassA : 0 < massA) (hmassB : 0 < massB)
    (hmassC : 0 < massC)
    (erho2s : rho2s = massA * massB / (massA + massB) / (massA * massC / (massA + massC))) :
    1 - rho2s = (massC - massB) / massC * massA / (massA + massB) := by
  subst erho2s
  field_simp
  ring

/-- The factor √((1 + massC·dd)/(1 + massB·dd)), which multiplies √(massB/massC) in the square root of the reduced-mass ratio, has derivative (massC − massB)/2 with respect to dd at dd = 0, the limit of an infinitely heavy observed atom. -/
theorem heavy_observed_atom_correction_slope (massB massC : ℝ) (hmassB : 0 < massB) (hmassC : 0 < massC) (hne : 1 + massB * 0 ≠ 0) :
    deriv (fun dd ↦ √((1 + massC * dd) / (1 + massB * dd))) 0 = (massC - massB) / 2 := by
  have hder : HasDerivAt (fun dd ↦ √((1 + massC * dd) / (1 + massB * dd))) _ 0 :=
    ((((hasDerivAt_id' _).const_mul massC).const_add 1).fun_div (((hasDerivAt_id' _).const_mul massB).const_add 1) (by positivity)).sqrt (by positivity)
  rw [hder.deriv]
  norm_num

/-- The reduced-mass ratio equals massB/(massA + massB) times 1 + massA/massC, so the heavy partner's mass appears only in the second factor. -/
theorem reduced_mass_ratio_heavy_substituent_factorization (massA massB massC rho2s : ℝ) (hmassA : 0 < massA) (hmassB : 0 < massB)
    (hmassC : 0 < massC)
    (erho2s : rho2s = massA * massB / (massA + massB) / (massA * massC / (massA + massC))) :
    rho2s = massB / (massA + massB) * (1 + massA / massC) := by
  subst erho2s
  field_simp
  ring

/-- For xx > 0, minus the logarithmic derivative with respect to xx of the harmonic partition function Zv = 1/(2 sinh(xx/2)) equals Nx = (1/2)coth(xx/2). -/
theorem mean_vibrational_number_from_partition_function (xx Nx Zv : ℝ) (hxx : 0 < xx) (eNx : Nx = 1 / (2 * tanh (xx / 2)))
    (eZv : Zv = 1 / (2 * sinh (xx / 2))) :
    (-deriv (fun xx ↦ 1 / (2 * sinh (xx / 2))) xx) / Zv = Nx := by
  subst eZv eNx
  have hder : HasDerivAt (fun xx ↦ 1 / (2 * sinh (xx / 2))) _ xx :=
    (hasDerivAt_const _ 1).fun_div (((hasDerivAt_id' _).div_const 2).sinh.const_mul 2) (by positivity)
  rw [hder.deriv]
  simp only [Real.sinh_eq, Real.cosh_eq, Real.tanh_eq_sinh_div_cosh]
  field_simp
  ring

end AlgebraicStepsForTheLiShielding
